import Mathlib

/-!
# Line shape of the VCD couplet of two identical coupled oscillators

Two identical, achiral vibrating groups with weak dipole coupling give two infrared lines with equal and opposite vibrational circular dichroism (VCD), called a couplet. Here x is the wavenumber measured from the uncoupled vibration, and v = V₁₂/(hc) is the coupling energy V₁₂ expressed as a wavenumber, so the lines lie at x = v and x = −v. Both lines are assumed to have the unit-area Lorentzian profile f(x) = g/(π(x² + g²)), where g is the half-width at half maximum. Nx stands for N(x) = x⁴ + 2(g² − v²)x² + (g² + v²)². The left-minus-right absorption cross-section divided by wavenumber is proportional to f(x − v) − f(x + v), and thus to v times the shape factor 8gx/N(x). For an unresolved couplet (|v| ≪ g), N is evaluated at v = 0, and the lobes lie at x = ±g/√3.
-/

open Real

namespace LineShapeOfTheVcdCouplet

/-- For positive g and v, the difference f(x − v) − f(x + v) of two Lorentzians of half-width g centred at v and −v equals 4gvx/(πN(x)), the denominators being nonzero. -/
theorem difference_of_shifted_lorentzians (x g v Nx : ℝ) (hg : 0 < g) (hv : 0 < v) (hne : π * ((x - v) ^ 2 + g ^ 2) ≠ 0)
    (hne1 : π * ((x + v) ^ 2 + g ^ 2) ≠ 0) (hne2 : π * Nx ≠ 0)
    (eNx : Nx = x ^ 4 + 2 * (g ^ 2 - v ^ 2) * x ^ 2 + (g ^ 2 + v ^ 2) ^ 2) :
    g / (π * ((x - v) ^ 2 + g ^ 2)) - g / (π * ((x + v) ^ 2 + g ^ 2)) = 4 * g * v * x / (π * Nx) := by
  subst eNx
  grind

/-- For positive half-width g, the shape factor 8gx/N(x), with N nonzero and taken at v = 0, has the value 3√3/(2g²) at the lobe position x = g/√3. -/
theorem unresolved_couplet_shape_factor_at_lobe (g : ℝ) (hg : 0 < g)
    (hne : (g / √3) ^ 4 + 2 * (g ^ 2 - 0 ^ 2) * (g / √3) ^ 2 + (g ^ 2 + 0 ^ 2) ^ 2 ≠ 0) :
    8 * g * (g / √3) / ((g / √3) ^ 4 + 2 * (g ^ 2 - 0 ^ 2) * (g / √3) ^ 2 + (g ^ 2 + 0 ^ 2) ^ 2) = 3 * √3 / (2 * g ^ 2) := by
  grind

end LineShapeOfTheVcdCouplet
